import Mathlib

/-!
# Field isotope shift: Dirac electrons inside a uniformly charged nucleus

To first order, a level's field isotope shift is δE = ΣCₖδ⟨r²ᵏ⟩, summed over nuclear charge moments. The nucleus is a uniformly charged sphere of radius Rsym = R, giving an electron potential energy V. The other electrons' potential is constant inside it; ε is the orbital energy minus this constant and the rest energy mc².

Here r is the distance from the centre, x = r/R, zsym = ζ = Zα, musym = μ = mcR/ħ, usym = u = (ε−V(0))R/ħc and wsym = w = u+2μ. For Dirac quantum number κ<0, fv and gv are the values of f and g, the upper and lower radial functions (r times the radial amplitudes) divided by x^|κ| and scaled to f(0)=1. For |κ|=1 the electron density inside is ρ₀(1+b₁x²+b₂x⁴+…), with R²C₂/C₁ = 3b₁/10 and R⁴C₃/C₁ = b₂/7; b1sym is b₁ for s₁/₂.
-/

open Real

namespace FieldIsotopeShiftDiracElectronsInside

/-- With f′ = (w − ζx²/2)g and g′ = −6g/x − (u − ζx²/2)f inserted from the radial Dirac equations for κ = −3 inside the nucleus, the expression 2ff′ + 2gg′ equals 4μfg − 12g²/x. -/
theorem density_slope_identity_for_kappa_minus_three (x usym musym zsym fv gv wsym : ℝ) (hx : 0 < x) (husym : 0 < usym) (hmusym : 0 < musym)
    (hzsym : 0 < zsym) (ewsym : wsym = usym + 2 * musym) :
    2 * fv * (wsym - zsym * x ^ 2 / 2) * gv + 2 * gv * ((-6) * gv / x - (usym - zsym * x ^ 2 / 2) * fv) = 4 * musym * fv * gv - 12 * gv ^ 2 / x := by
  subst ewsym
  ring

/-- For u, μ > 0, the difference 4μ(u + μ)/9 between the p₁/₂ and s₁/₂ coefficients b₁ at equal energy, divided by the s₁/₂ value −b₁ = 2u(u + 3μ)/9, equals (2μ/u)(u + μ)/(u + 3μ). -/
theorem relative_difference_of_p_and_s_quadratic_density_coefficients (usym musym b1sym : ℝ) (husym : 0 < usym) (hmusym : 0 < musym) (hne : -b1sym ≠ 0)
    (eb1sym : b1sym = (-2) / 9 * usym * (usym + 3 * musym)) :
    4 / 9 * musym * (usym + musym) / (-b1sym) = 2 * musym / usym * (usym + musym) / (usym + 3 * musym) := by
  subst eb1sym
  field_simp
  ring

/-- At the deep-well values u = 3ζ/2 and μ = 0, where ε and mc² are neglected against |V(0)|, the s₁/₂ expression for R²C₂/C₁ = 3b₁/10 equals −3ζ²/20. -/
theorem second_coefficient_ratio_at_deep_well_values (zsym : ℝ) (hzsym : 0 < zsym) :
    3 / 10 * ((-2) / 9 * (3 * zsym / 2) * (3 * zsym / 2 + 3 * 0)) = (-3) * zsym ^ 2 / 20 := by
  ring

/-- At the deep-well values u = 3ζ/2 and μ = 0, the s₁/₂ expression for R⁴C₃/C₁ = b₂/7, with b₂ = u²(u + 2μ)(u + 4μ)/45 + ζ(2u + 3μ)/30, equals (ζ²/70)(1 + 9ζ²/8). -/
theorem third_coefficient_ratio_at_deep_well_values (zsym : ℝ) (hzsym : 0 < zsym) :
    1 / 7 * ((3 * zsym / 2) ^ 2 * (3 * zsym / 2 + 2 * 0) * (3 * zsym / 2 + 4 * 0) / 45 + zsym * (2 * (3 * zsym / 2) + 3 * 0) / 30) = zsym ^ 2 / 70 * (1 + 9 / 8 * zsym ^ 2) := by
  ring

/-- At fixed r, the derivative with respect to R of the interior potential V/(ζħc) = −(3 − r²/R²)/(2R) is (3/(2R²))(1 − r²/R²). -/
theorem interior_potential_derivative_with_respect_to_nuclear_radius (r Rsym : ℝ) (hr : 0 < r) (hRsym : 0 < Rsym) :
    deriv (fun Rsym ↦ (-(3 - r ^ 2 / Rsym ^ 2)) / (2 * Rsym)) Rsym = 3 / (2 * Rsym ^ 2) * (1 - r ^ 2 / Rsym ^ 2) := by
  have hder : HasDerivAt (fun Rsym ↦ (-(3 - r ^ 2 / Rsym ^ 2)) / (2 * Rsym)) _ Rsym :=
    (((hasDerivAt_const _ (r ^ 2)).fun_div ((hasDerivAt_id' _).fun_pow 2) (by positivity)).const_sub 3).fun_neg.fun_div ((hasDerivAt_id' _).const_mul 2) (by positivity)
  rw [hder.deriv]
  field_simp
  ring

/-- The factor (4π/21)R⁵, which is the shift per ζħc·D·δR of a density term Dr⁴ under a radius change δR, divided by the factor (2π/3)(6/5)R, which is the shift per ζħc·ρ₀·δR of a constant density ρ₀, equals (5/21)R⁴. -/
theorem ratio_of_quartic_to_constant_density_shift_factors (Rsym : ℝ) (hRsym : 0 < Rsym) :
    4 * π / 21 * Rsym ^ 5 / (2 * π / 3 * 6 / 5 * Rsym) = 5 / 21 * Rsym ^ 4 := by
  field_simp
  ring

end FieldIsotopeShiftDiracElectronsInside
